import Mathlib

/-!
# Aluminium precursor loss in an AlGaN reactor inlet: plug flow, laminar profile and alloy composition

In AlGaN growth, a dilute aluminium precursor is lost to excess ammonia by a first-order reaction in a parallel-plate inlet; the gallium precursor passes without loss. In the plug-flow balance, kk is the loss rate constant, UU the mean gas velocity and ss the distance along the inlet. In the composition ratio, ss instead denotes the surviving fraction S of the aluminium precursor. The aluminium fraction of the group-III feed is yy, and tt = −ln S is the loss exponent. Assuming the layer incorporates the same fraction of both metal flows, its aluminium content is x = S·yy/(S·yy + 1 − yy). Fully developed laminar flow has velocity 6η(1 − η) in units of the mean, where η is the height above the lower plate divided by the gap; zz = η − 1/2 is measured from mid-height.
-/

open Real

namespace AluminiumPrecursorLossInAnAlgan

/-- The relative precursor concentration c = exp(−kk·ss/UU) satisfies the plug-flow balance UU·dc/dss = −kk·c along the inlet. -/
theorem exponential_decay_satisfies_plug_flow_balance (ss kk UU : ℝ) (hss : 0 < ss) (hkk : 0 < kk) (hUU : 0 < UU) :
    UU * deriv (fun ss ↦ exp ((-kk) * ss / UU)) ss = (-kk) * exp ((-kk) * ss / UU) := by
  have hder : HasDerivAt (fun ss ↦ exp ((-kk) * ss / UU)) _ ss :=
    (((hasDerivAt_id' _).const_mul (-kk)).div_const UU).exp
  rw [hder.deriv]
  field_simp

/-- The aluminium-to-gallium ratio x/(1 − x) of the solid equals the surviving fraction ss times the feed ratio yy/(1 − yy), provided the denominators are nonzero. -/
theorem solid_al_ga_ratio_eq_survival_mul_feed_ratio (yy ss : ℝ) (hyy : 0 < yy) (hss : 0 < ss) (hne : 1 - ss * yy / (ss * yy + 1 - yy) ≠ 0)
    (hne1 : ss * yy + 1 - yy ≠ 0) (hne2 : 1 - yy ≠ 0) :
    ss * yy / (ss * yy + 1 - yy) / (1 - ss * yy / (ss * yy + 1 - yy)) = ss * yy / (1 - yy) := by
  grind

/-- At a height zz above mid-height, in units of the gap, the laminar velocity profile 6η(1 − η) with η = zz + 1/2 equals 3/2 − 6·zz². -/
theorem laminar_profile_in_centred_coordinate (zz : ℝ) (hzz : 0 < zz) :
    6 * (zz + 1 / 2) * (1 - (zz + 1 / 2)) = 3 / 2 - 6 * zz ^ 2 := by
  ring

/-- With survival S = exp(−tt) and fixed feed fraction yy, the derivative of the solid's aluminium content x with respect to the loss exponent tt is −x(1 − x), provided the denominator of x is nonzero. -/
theorem deriv_al_content_wrt_loss_exponent (yy tt : ℝ) (hyy : 0 < yy) (htt : 0 < tt) (hne : exp (-tt) * yy + 1 - yy ≠ 0) :
    deriv (fun tt ↦ exp (-tt) * yy / (exp (-tt) * yy + 1 - yy)) tt = (-(exp (-tt) * yy / (exp (-tt) * yy + 1 - yy))) * (1 - exp (-tt) * yy / (exp (-tt) * yy + 1 - yy)) := by
  have hder : HasDerivAt (fun tt ↦ exp (-tt) * yy / (exp (-tt) * yy + 1 - yy)) _ tt :=
    ((hasDerivAt_id' _).fun_neg.exp.mul_const yy).fun_div ((((hasDerivAt_id' _).fun_neg.exp.mul_const yy).add_const 1).sub_const yy) hne
  rw [hder.deriv]
  field_simp
  ring

end AluminiumPrecursorLossInAnAlgan
